import Mathlib

/-!
# Enthalpies and vapour composition of trimethylaluminium as monomer and dimer

Condensed trimethylaluminium is in equilibrium with its monomer Al(CH₃)₃ and dimer Al₂(CH₃)₆ in an ideal gas mixture. An inert carrier gas is also present, and the total pressure including it is the same at all temperatures.

T is the temperature. muc, muone and mutwo are the chemical potentials of the condensed phase (per mole of Al(CH₃)₃ units), the monomer gas and the dimer gas, each at a fixed pressure of its own. Each is modelled as a − b·T − g·T·log T with its own constants (ac, bc, gc and so on). hc, hone and htwo are the corresponding molar enthalpies.

x is 1/T and r the gas constant. q1 and q2 are the partial pressures of monomer and dimer, with prefactors A1 and B1. ea and eb are the enthalpies of forming one mole of monomer and one mole of dimer from the condensed phase, taken as constant.
-/

open Real

namespace EnthalpiesAndVapourCompositionOfTrimethylaluminium

/-- The enthalpy of forming one mole of dimer gas from the condensed phase is twice that of forming one mole of monomer gas, plus the enthalpy of dimerisation in the gas per mole of dimer. -/
theorem dimer_formation_enthalpy_eq_twice_monomer_add_dimerisation (T ac bc gc a1 b1 g1 a2 b2 g2 muc hc muone hone mutwo htwo : ℝ) (hT : 0 < T)
    (hac : 0 < ac) (hbc : 0 < bc) (hgc : 0 < gc) (ha1 : 0 < a1) (hb1 : 0 < b1) (hg1 : 0 < g1)
    (ha2 : 0 < a2) (hb2 : 0 < b2) (hg2 : 0 < g2) (emuc : muc = ac - bc * T - gc * T * log T)
    (ehc : hc = muc - T * deriv (fun T ↦ ac - bc * T - gc * T * log T) T)
    (emuone : muone = a1 - b1 * T - g1 * T * log T)
    (ehone : hone = muone - T * deriv (fun T ↦ a1 - b1 * T - g1 * T * log T) T)
    (emutwo : mutwo = a2 - b2 * T - g2 * T * log T)
    (ehtwo : htwo = mutwo - T * deriv (fun T ↦ a2 - b2 * T - g2 * T * log T) T) :
    htwo - 2 * hc = 2 * (hone - hc) + (htwo - 2 * hone) := by
  subst ehtwo emutwo ehone emuone ehc emuc
  have hder1 : HasDerivAt (fun T ↦ a2 - b2 * T - g2 * T * log T) _ T :=
    (((hasDerivAt_id' _).const_mul b2).const_sub a2).fun_sub (((hasDerivAt_id' _).const_mul g2).fun_mul ((hasDerivAt_id' _).log (by positivity)))
  have hder2 : HasDerivAt (fun T ↦ ac - bc * T - gc * T * log T) _ T :=
    (((hasDerivAt_id' _).const_mul bc).const_sub ac).fun_sub (((hasDerivAt_id' _).const_mul gc).fun_mul ((hasDerivAt_id' _).log (by positivity)))
  have hder3 : HasDerivAt (fun T ↦ a1 - b1 * T - g1 * T * log T) _ T :=
    (((hasDerivAt_id' _).const_mul b1).const_sub a1).fun_sub (((hasDerivAt_id' _).const_mul g1).fun_mul ((hasDerivAt_id' _).log (by positivity)))
  rw [hder1.deriv, hder2.deriv, hder3.deriv]
  ring

/-- For the aluminium pressure q1 + 2·q2, −r times the derivative of its logarithm with respect to 1/T is an average of ea and eb. The weights are the fractions of the gaseous aluminium carried by monomer and dimer. -/
theorem aluminium_pressure_slope_eq_weighted_enthalpy (r x A1 B1 ea eb q1 q2 : ℝ) (hr : 0 < r) (hx : 0 < x) (hA1 : 0 < A1) (hB1 : 0 < B1)
    (hea : 0 < ea) (heb : 0 < eb) (eq1 : q1 = A1 * exp ((-ea) * x / r))
    (eq2 : q2 = B1 * exp ((-eb) * x / r)) :
    (-r) * deriv (fun x ↦ log (A1 * exp ((-ea) * x / r) + 2 * (B1 * exp ((-eb) * x / r)))) x = (q1 * ea + 2 * q2 * eb) / (q1 + 2 * q2) := by
  subst eq2 eq1
  have hder : HasDerivAt (fun x ↦ log (A1 * exp ((-ea) * x / r) + 2 * (B1 * exp ((-eb) * x / r)))) _ x :=
    (((((hasDerivAt_id' _).const_mul (-ea)).div_const r).exp.const_mul A1).fun_add (((((hasDerivAt_id' _).const_mul (-eb)).div_const r).exp.const_mul B1).const_mul 2)).log (by positivity)
  rw [hder.deriv]
  field_simp
  ring

/-- The derivative of the monomer fraction q1/(q1 + q2) with respect to 1/T is the product of the monomer and dimer fractions times (eb − ea)/r. -/
theorem deriv_monomer_fraction_wrt_inverse_temperature (r x A1 B1 ea eb q1 q2 : ℝ) (hr : 0 < r) (hx : 0 < x) (hA1 : 0 < A1) (hB1 : 0 < B1)
    (hea : 0 < ea) (heb : 0 < eb) (eq1 : q1 = A1 * exp ((-ea) * x / r))
    (eq2 : q2 = B1 * exp ((-eb) * x / r)) :
    deriv (fun x ↦ A1 * exp ((-ea) * x / r) / (A1 * exp ((-ea) * x / r) + B1 * exp ((-eb) * x / r))) x = q1 * q2 * (eb - ea) / (r * (q1 + q2) ^ 2) := by
  subst eq2 eq1
  have hder : HasDerivAt (fun x ↦ A1 * exp ((-ea) * x / r) / (A1 * exp ((-ea) * x / r) + B1 * exp ((-eb) * x / r))) _ x :=
    ((((hasDerivAt_id' _).const_mul (-ea)).div_const r).exp.const_mul A1).fun_div (((((hasDerivAt_id' _).const_mul (-ea)).div_const r).exp.const_mul A1).fun_add ((((hasDerivAt_id' _).const_mul (-eb)).div_const r).exp.const_mul B1)) (by positivity)
  rw [hder.deriv]
  field_simp
  ring

end EnthalpiesAndVapourCompositionOfTrimethylaluminium
